import Mathlib

/-!
# Initial emission rate of traps with Gaussian barriers and its Arrhenius projection

Independent traps in a gate oxide, each initially holding one electron, empty by first-order kinetics. A trap with barrier energy en emits at the rate ν·exp(−b·en), where ν is a common attempt frequency and b = 1/(kT), with Boltzmann constant k and temperature T. The barriers follow a Gaussian of mean e0 and standard deviation sg, restricted to non-negative values; neither they nor ν depend on temperature. The initial emission rate r₀ is the average of the trap rates. When the excluded negative barriers would contribute negligibly to this average, ln(r₀/ν) = −b·e0 + b²·sg²/2, an expression taken as given here. b1 and b2 are the values of 1/(kT) at two test temperatures. The Arrhenius plot shows ln r₀ against b. The theorems are algebraic identities, with all variables positive.
-/

open Real

namespace InitialEmissionRateOfTrapsWith

/-- The exponent of the Gaussian barrier distribution times the Boltzmann factor exp(−b·en) equals the exponent of a Gaussian of the same width centred at e0 − b·sg², plus the terms −b·e0 + b²·sg²/2, which do not depend on the barrier en. -/
theorem rate_weighted_gaussian_exponent_complete_square (en e0 sg b : ℝ) (hen : 0 < en) (he0 : 0 < e0) (hsg : 0 < sg) (hb : 0 < b) :
    (-(en - e0) ^ 2) / (2 * sg ^ 2) - b * en = (-(en - e0 + b * sg ^ 2) ^ 2) / (2 * sg ^ 2) - b * e0 + b ^ 2 * sg ^ 2 / 2 := by
  field_simp
  ring

/-- The value of ln(r₀/ν) = −b·e0 + b²·sg²/2 at b1 minus its value at b2 equals −(b1 − b2)·E₁₂, where E₁₂ = e0 − sg²·(b1 + b2)/2. For distinct test temperatures, E₁₂ is the activation energy of the straight Arrhenius line through the two points. -/
theorem log_rate_difference_eq_two_point_activation_energy_mul (e0 sg b1 b2 : ℝ) (he0 : 0 < e0) (hsg : 0 < sg) (hb1 : 0 < b1) (hb2 : 0 < b2) :
    (-b1) * e0 + b1 ^ 2 * sg ^ 2 / 2 - ((-b2) * e0 + b2 ^ 2 * sg ^ 2 / 2) = (-(b1 - b2)) * (e0 - sg ^ 2 * (b1 + b2) / 2) := by
  ring

/-- At any b, ln(r₀/ν) = −b·e0 + b²·sg²/2 minus its straight-line Arrhenius projection from b1 with activation energy e0 − sg²·(b1 + b2)/2 equals sg²·(b − b1)·(b − b2)/2. -/
theorem log_rate_minus_arrhenius_line_eq_quadratic (e0 sg b b1 b2 : ℝ) (he0 : 0 < e0) (hsg : 0 < sg) (hb : 0 < b) (hb1 : 0 < b1)
    (hb2 : 0 < b2) :
    (-b) * e0 + b ^ 2 * sg ^ 2 / 2 - ((-b1) * e0 + b1 ^ 2 * sg ^ 2 / 2 - (e0 - sg ^ 2 * (b1 + b2) / 2) * (b - b1)) = sg ^ 2 * (b - b1) * (b - b2) / 2 := by
  ring

end InitialEmissionRateOfTrapsWith
